import Mathlib

/-!
# Field and density profile of a classical electron accumulation layer

A semiconductor fills x > 0 and meets an insulator at x = 0. Electrons accumulate at the interface in equilibrium and obey Boltzmann statistics, without quantization. Dopants and holes are neglected, and field and density vanish at infinite depth.

Here x is the depth, Qs the magnitude of the sheet charge per unit area, ep the semiconductor's static absolute permittivity, th the thermal energy kT, and ec the elementary charge; Qs, ep, th and ec are positive.

With the layer's median depth a = 2·ep·th/(ec·Qs), the electron potential energy in units of kT is u(x) = 2·log(1 + x/a), where log is the natural logarithm. The electric field along +x is F = (th/ec)·du/dx. The electron density is N(x) = Nₛ/(1 + x/a)², with interface density Nₛ = Qs²/(2·ep·th). The theorems take these profiles as given and write them out explicitly.
-/

open Real

namespace FieldAndDensityProfileOfA

/-- The given potential profile satisfies Gauss's law at the interface: the permittivity times the field at x = 0 equals the magnitude of the sheet charge, ep·F(0) = Qs. -/
theorem interface_displacement_eq_sheet_charge (Qs ep th ec : ℝ) (hQs : 0 < Qs) (hep : 0 < ep) (hth : 0 < th) (hec : 0 < ec) :
    ep * th / ec * deriv (fun x ↦ 2 * log (1 + x * ec * Qs / (2 * ep * th))) 0 = Qs := by
  have hder : HasDerivAt (fun x ↦ 2 * log (1 + x * ec * Qs / (2 * ep * th))) _ 0 :=
    ((((((hasDerivAt_id' _).mul_const ec).mul_const Qs).div_const (2 * ep * th)).const_add 1).log (by positivity)).const_mul 2
  rw [hder.deriv]
  field_simp
  ring

/-- For x > 0, the electron density Nₛ/(1 + x/a)² equals 2·ep·th/(ec²·(x + a)²), a form in which the sheet charge enters only through the length a. -/
theorem density_eq_shifted_inverse_square (x Qs ep th ec : ℝ) (hx : 0 < x) (hQs : 0 < Qs) (hep : 0 < ep) (hth : 0 < th)
    (hec : 0 < ec) :
    Qs ^ 2 / (2 * ep * th) / (1 + x * ec * Qs / (2 * ep * th)) ^ 2 = 2 * ep * th / (ec ^ 2 * (x + 2 * ep * th / (ec * Qs)) ^ 2) := by
  field_simp
  ring

end FieldAndDensityProfileOfA
